import Mathlib

/-!
# Threshold mismatch penalty for transistor sheets with unequal subthreshold slopes

A transistor has parallel sheets. Sheet i leaks I₀·exp(−Vᵢ/vᵢ) at zero gate voltage, with common I₀, threshold Vᵢ and slope voltage vᵢ (subthreshold swing divided by ln 10). Shifting all thresholds by D at unchanged slopes restores the leakage of a matched stack, whose sheets all have the mean threshold and mean slope voltage. D is the overdrive penalty.

Here v is the mean slope voltage and a is the mean threshold divided by v. One sheet has threshold a·v + d1 and slope voltage v + w1, so d1 and w1 are its deviations from the means. Write u = d1 − a·w1. Expanding the equal-leakage condition to second order in the deviations gives D as the average over sheets of (u² + 2·u·w1)/(2v); this expansion is taken as given. The theorems are algebraic identities for one sheet, stated for positive values of their variables.
-/

open Real

namespace ThresholdMismatchPenaltyForTransistorSheets

/-- The exponent of a shifted sheet's leakage relative to that of a matched sheet, a − (a·v + d1 + D)/(v + w1), equals −(u + D)/(v + w1), where u = d1 − a·w1. -/
theorem relative_leakage_exponent (a v d1 w1 D : ℝ) (ha : 0 < a) (hv : 0 < v) (hd1 : 0 < d1) (hw1 : 0 < w1) (hD : 0 < D) :
    a - (a * v + d1 + D) / (v + w1) = (-(d1 - a * w1 + D)) / (v + w1) := by
  field_simp
  ring

/-- A sheet's second-order penalty term (u² + 2·u·w1)/(2v), with u = d1 − a·w1, is the sum of the equal-slope term d1²/(2v), the threshold–slope cross term −(a − 1)·d1·w1/v and the slope term a·(a − 2)·w1²/(2v). -/
theorem second_order_penalty_term_decomposition (a v d1 w1 : ℝ) (ha : 0 < a) (hv : 0 < v) (hd1 : 0 < d1) (hw1 : 0 < w1) :
    ((d1 - a * w1) ^ 2 + 2 * (d1 - a * w1) * w1) / (2 * v) = d1 ^ 2 / (2 * v) - (a - 1) * d1 * w1 / v + a * (a - 2) * w1 ^ 2 / (2 * v) := by
  ring

/-- When a sheet's threshold deviation is (a − 1)·w1, its second-order penalty term equals −w1²/(2v). -/
theorem penalty_term_for_proportional_deviations (a v w1 : ℝ) (ha : 0 < a) (hv : 0 < v) (hw1 : 0 < w1) :
    ((a - 1) * w1) ^ 2 / (2 * v) - (a - 1) * ((a - 1) * w1) * w1 / v + a * (a - 2) * w1 ^ 2 / (2 * v) = (-w1 ^ 2) / (2 * v) := by
  ring

end ThresholdMismatchPenaltyForTransistorSheets
